import Mathlib

/-!
# Capture and emission times of an oxide trap: the effect of swapping hole capture and hole emission

A two-state electron trap in the SiO₂ of a silicon transistor exchanges electrons with both silicon bands, which share one Fermi level. ET, EF and z are the trap level, the Fermi level and the energy of a one-electron silicon state, each divided by kT; gg is the degeneracy ratio, empty to filled. Further, r = gg·exp(ET − EF), w is the electron capture rate, and y is the hole emission rate divided by w. Electron emission then has rate r·w, hole emission y·w, and hole capture r·y·w.

Electron capture and hole emission fill the trap; the other two empty it, so the correct ratio of capture time (mean stay empty) to emission time (mean stay filled) is r. Wrongly counting both captures as filling and both emissions as emptying gives instead a ratio R_w and a steady occupation P_w = 1/(1 + R_w).
-/

open Real

namespace CaptureAndEmissionTimesOfAn

/-- The sum of the electron and hole emission rates divided by the sum of the two capture rates, which is the wrong ratio R_w of capture time to emission time, equals (r + y)/(1 + r·y). -/
theorem wrong_time_ratio_from_rates (r y w : ℝ) (hr : 0 < r) (hy : 0 < y) (hw : 0 < w) :
    (r * w + y * w) / (w + r * y * w) = (r + y) / (1 + r * y) := by
  field_simp

/-- At fixed r, the derivative of the wrong ratio R_w with respect to y, the relative strength of the two bands, is (1 − r²)/(1 + r·y)². -/
theorem wrong_time_ratio_deriv_band_strength (r y : ℝ) (hr : 0 < r) (hy : 0 < y) :
    deriv (fun y ↦ (r + y) / (1 + r * y)) y = (1 - r ^ 2) / (1 + r * y) ^ 2 := by
  have hder : HasDerivAt (fun y ↦ (r + y) / (1 + r * y)) _ y :=
    ((hasDerivAt_id' _).const_add r).fun_div (((hasDerivAt_id' _).const_mul r).const_add 1) (by positivity)
  rw [hder.deriv]
  ring

/-- The wrong ratio minus one factors as R_w − 1 = (r − 1)(1 − y)/(1 + r·y). -/
theorem wrong_time_ratio_sub_one_factors (r y : ℝ) (hr : 0 < r) (hy : 0 < y) :
    (r + y) / (1 + r * y) - 1 = (r - 1) * (1 - y) / (1 + r * y) := by
  field_simp
  ring

/-- The steady occupation P_w = 1/(1 + R_w) given by the wrong ratio equals (1 + r·y)/((1 + r)(1 + y)). -/
theorem wrong_steady_occupation (r y : ℝ) (hr : 0 < r) (hy : 0 < y) :
    1 / (1 + (r + y) / (1 + r * y)) = (1 + r * y) / ((1 + r) * (1 + y)) := by
  field_simp
  ring

/-- At the wrong occupation P_w, the net flow of electrons from the conduction band into the trap, w − (w + r·w)·P_w, equals w·y·(1 − r)/(1 + y). -/
theorem net_conduction_band_flow_at_wrong_occupation (r y w : ℝ) (hr : 0 < r) (hy : 0 < y) (hw : 0 < w) :
    w - (w + r * w) / (1 + (r + y) / (1 + r * y)) = w * y * (1 - r) / (1 + y) := by
  field_simp
  ring

/-- For a silicon state with Fermi–Dirac occupation f = 1/(1 + exp(z − EF)), the factor gg·exp(ET − z) times the vacancy probability 1 − f equals gg·exp(ET − EF) times f. The first factor stands for the rate of emptying the trap into that state when it is vacant, divided by the rate of filling the trap from it when it is occupied. -/
theorem emptying_factor_mul_vacancy_eq_ratio_mul_occupancy (gg z ET EF : ℝ) (hgg : 0 < gg) :
    gg * exp (ET - z) * (1 - 1 / (1 + exp (z - EF))) = gg * exp (ET - EF) / (1 + exp (z - EF)) := by
  simp only [Real.exp_add, Real.exp_sub, Real.exp_neg]
  field_simp
  ring

end CaptureAndEmissionTimesOfAn
